import Mathlib

/-!
# Grain-boundary resistivity of a bamboo line and the choice of mean grain length

A straight line of length L and constant cross-section carries a steady current across N planar grain boundaries, each perpendicular to the axis and spanning the cross-section. All grains have the resistivity rho. At each boundary the potential drops by gam times the current density, gam being the specific boundary resistance. The drops add, so the effective resistivity is rho + gam/D, with D = L/N.

If both ends lie inside grains, lbar is the mean length of the N + 1 sections. If the line holds N whole grains, D is their arithmetic mean length. l1 and l2 are the values of D for two such lines with equal rho, gam and c2, where c2 is the squared ratio of the grain lengths' standard deviation to their mean. Their length-weighted mean grain lengths are l1·(1 + c2) and l2·(1 + c2).
-/

open Real

namespace GrainBoundaryResistivityOfABamboo

/-- With the mean section length lbar = L/(N + 1), the boundary term gam·N/L of the resistivity equals gam·(1/lbar − 1/L). -/
theorem boundary_term_from_mean_section_length (gam L N lbar : ℝ) (hgam : 0 < gam) (hL : 0 < L) (hN : 0 < N)
    (elbar : lbar = L / (N + 1)) :
    gam * (1 / lbar - 1 / L) = gam * N / L := by
  subst elbar
  field_simp
  ring

/-- For two lines with effective resistivities rho + gam/l1 and rho + gam/l2, the same c2 and different length-weighted mean grain lengths, the difference in resistivity divided by the difference in inverse length-weighted mean length is gam·(1 + c2). -/
theorem resistivity_slope_against_inverse_length_weighted_mean (rho gam l1 l2 c2 : ℝ) (hrho : 0 < rho) (hgam : 0 < gam) (hl1 : 0 < l1) (hl2 : 0 < l2)
    (hc2 : 0 < c2) (hne : 1 / (l1 * (1 + c2)) - 1 / (l2 * (1 + c2)) ≠ 0) :
    (rho + gam / l1 - (rho + gam / l2)) / (1 / (l1 * (1 + c2)) - 1 / (l2 * (1 + c2))) = gam * (1 + c2) := by
  grind

end GrainBoundaryResistivityOfABamboo
